import Mathlib

/-!
# Algebraic steps in the Yang–Sasaki–Coleman bound on geminal occupations

Ns electrons occupy rs spin orbitals (both even), grouped into Ms=rs/2 two-orbital levels; ns=Ns/2. Eigenvalues of the two-electron density matrix are geminal occupations, with Yang–Sasaki–Coleman bound LamS. The operator B=Σcₖbₖ removes a normalised geminal; bₖ empties full level k. A block of B†B has pp pairs on the mm levels not singly occupied. Cs sums cₖ² over these levels, Xs is the expected sum of cₖ² over full levels, us=pp and ws=mm−pp+1.

The extreme antisymmetrised geminal power (AGP) superposes equally all placements of ns pairs on Ms levels. In it, etaS is ⟨bₗ†bₖ⟩ for k≠l, and lampS is the occupation of two orbitals from different levels. For four electrons on five levels, tt=c₁², the other weights being (1−tt)/4. Variables are positive reals; the formulas for LamS, etaS and lampS are hypotheses.
-/

open Real

namespace AlgebraicStepsInTheYangSasaki

/-- The two forms of the bound agree: with n = Ns/2 pairs and M = rs/2 levels, n(M − n + 1)/M equals (Ns/2)(1 − (Ns − 2)/rs). -/
theorem bound_in_levels_eq_bound_in_orbitals (Ns rs : ℝ) (hNs : 0 < Ns) (hrs : 0 < rs) :
    Ns / 2 * (rs / 2 - Ns / 2 + 1) / (rs / 2) = Ns / 2 * (1 - (Ns - 2) / rs) := by
  field_simp
  ring

/-- For the block bound f = pp(mm − pp + 1)/mm, written with pp = us and mm = us + ws − 1, the reciprocal is 1/f = 1 − (1 − 1/us)(1 − 1/ws). -/
theorem reciprocal_of_block_bound (us ws : ℝ) (hus : 0 < us) (hws : 0 < ws)
    (hne : us * (us + ws - 1 - us + 1) / (us + ws - 1) ≠ 0) (hne1 : us + ws - 1 ≠ 0) :
    1 / (us * (us + ws - 1 - us + 1) / (us + ws - 1)) = 1 - (1 - 1 / us) * (1 - 1 / ws) := by
  grind

/-- In the extreme AGP, the diagonal element ns/Ms of the matrix ⟨bₗ†bₖ⟩ plus Ms − 1 times its off-diagonal element etaS equals the bound LamS. This row sum is the eigenvalue of the uniform vector. -/
theorem agp_uniform_eigenvalue_eq_bound (ns Ms LamS etaS : ℝ) (hns : 0 < ns) (hMs : 0 < Ms) (hne : Ms * (Ms - 1) ≠ 0)
    (eLamS : LamS = ns * (Ms - ns + 1) / Ms)
    (eetaS : etaS = ns * (Ms - ns) / (Ms * (Ms - 1))) :
    ns / Ms + (Ms - 1) * etaS = LamS := by
  subst eetaS eLamS
  grind

/-- In the extreme AGP, the difference ns/Ms − etaS, which is the eigenvalue of ⟨bₗ†bₖ⟩ on vectors orthogonal to the uniform one, equals lampS = ns(ns − 1)/(Ms(Ms − 1)). -/
theorem agp_nonuniform_eigenvalue_eq_interlevel_occupation (ns Ms etaS lampS : ℝ) (hns : 0 < ns) (hMs : 0 < Ms) (hne : Ms * (Ms - 1) ≠ 0)
    (eetaS : etaS = ns * (Ms - ns) / (Ms * (Ms - 1)))
    (elampS : lampS = ns * (ns - 1) / (Ms * (Ms - 1))) :
    ns / Ms - etaS = lampS := by
  subst elampS eetaS
  grind

/-- The number Ms(2Ms − 1) of natural geminals, less one for the leading geminal, equals (2Ms + 1)(Ms − 1). -/
theorem count_of_remaining_geminals (Ms : ℝ) (hMs : 0 < Ms) :
    Ms * (2 * Ms - 1) - 1 = (2 * Ms + 1) * (Ms - 1) := by
  ring

/-- One occupation LamS and (2Ms + 1)(Ms − 1) occupations lampS add up to ns(2ns − 1), the trace of the two-electron density matrix. -/
theorem agp_occupations_sum_to_trace (ns Ms LamS lampS : ℝ) (hns : 0 < ns) (hMs : 0 < Ms) (hne : Ms * (Ms - 1) ≠ 0)
    (eLamS : LamS = ns * (Ms - ns + 1) / Ms)
    (elampS : lampS = ns * (ns - 1) / (Ms * (Ms - 1))) :
    LamS + (2 * Ms + 1) * (Ms - 1) * lampS = ns * (2 * ns - 1) := by
  subst elampS eLamS
  grind

/-- The bound LamS minus 1, the largest geminal occupation of a Slater determinant, equals (ns − 1)(Ms − ns)/Ms. -/
theorem excess_of_bound_over_determinant_value (ns Ms LamS : ℝ) (hns : 0 < ns) (hMs : 0 < Ms) (eLamS : LamS = ns * (Ms - ns + 1) / Ms) :
    LamS - 1 = (ns - 1) * (Ms - ns) / Ms := by
  subst eLamS
  field_simp
  ring

/-- For four electrons on five levels, comparing the greatest occupation (5 − 3tt + √(1 + 18tt − 15tt²))/4 of the geminal with the bound 8/5 leads to the difference of squares (7/5 + 3tt)² − (1 + 18tt − 15tt²). This difference equals 24(tt − 1/5)². -/
theorem five_level_difference_of_squares (tt : ℝ) (htt : 0 < tt) :
    (7 / 5 + 3 * tt) ^ 2 - (1 + 18 * tt - 15 * tt ^ 2) = 24 * (tt - 1 / 5) ^ 2 := by
  ring

end AlgebraicStepsInTheYangSasaki
